import Mathlib

/-!
# Retarded resonance interaction and cooperative linewidths of two identical atoms

Two identical atoms (s ground state, p excited level), a distance R apart in vacuum, share one excitation. Electric-dipole coupling to the field, treated to second order, gives symmetric and antisymmetric Σ and Π levels (dipoles along and perpendicular to the axis). dd is the transition dipole moment, e0 the vacuum permittivity, kk the transition wavenumber, q the photon wavenumber; x = kk·R, y = qR, C₃ = dd²/(4π·e0), and Γ = 4C₃kk³/(3ħ) is the one-atom width.

TP is the Π directional average of polarisation weight times photon phase factor; NP is the imaginary part of (y²+iy−1)exp(iy). For the symmetric Σ and Π levels respectively, vS and vP are energy shifts divided by ħΓ, FS and FP are ratios of retarded to static shift, and wS and wP are (width−Γ)/Γ. The closed forms of these quantities are taken as hypotheses.
-/

open Real

namespace RetardedResonanceInteractionAndCooperativeLinewidths

/-- The constant factors in the excitation-transfer matrix element, 4π·dd²/(2·e0·(2π)³), combine to C₃/π. -/
theorem transfer_prefactor_eq_c3_div_pi (dd e0 : ℝ) (hdd : 0 < dd) (he0 : 0 < e0) :
    4 * π * dd ^ 2 / (2 * e0 * (2 * π) ^ 3) = dd ^ 2 / (4 * π * e0) / π := by
  field_simp
  ring

/-- Off resonance, the factors 1/(kk − q) and −1/(kk + q) from the energy denominators of the two photon-exchange paths add up to 2q/(kk² − q²). -/
theorem transfer_path_denominators_combine (q kk : ℝ) (hq : 0 < q) (hkk : 0 < kk) (hne : kk - q ≠ 0) (hne1 : kk ^ 2 - q ^ 2 ≠ 0) :
    1 / (kk - q) - 1 / (kk + q) = 2 * q / (kk ^ 2 - q ^ 2) := by
  field_simp
  ring

/-- For y > 0, y³ times the Π directional average equals y² sin y + y cos y − sin y. -/
theorem y_cubed_mul_pi_angular_average (y NP TP : ℝ) (hy : 0 < y) (eNP : NP = y ^ 2 * sin y + y * cos y - sin y)
    (eTP : TP = sin y / y + cos y / y ^ 2 - sin y / y ^ 3) :
    y ^ 3 * TP = NP := by
  subst eTP eNP
  field_simp

/-- The relative change of width of the symmetric Σ level is 3/2 times 2(sin x − x cos x)/x³, the closed form of the Σ directional average at the transition wavenumber. -/
theorem sigma_width_change_eq_three_halves_angular_average (x wS : ℝ) (hx : 0 < x) (ewS : wS = 3 * (sin x - x * cos x) / x ^ 3) :
    wS = 3 / 2 * (2 * (sin x - x * cos x) / x ^ 3) := by
  subst ewS
  ring

/-- In units of ħΓ, the shift of the symmetric Σ level minus its far-zone term −(3/2) sin x/x² is exactly −(3/2) cos x/x³. -/
theorem sigma_shift_sub_far_zone_term (x FS vS : ℝ) (hx : 0 < x) (eFS : FS = cos x + x * sin x)
    (evS : vS = (-2) * FS * 3 / (4 * x ^ 3)) :
    vS + 3 / 2 * sin x / x ^ 2 = (-(3 / 2)) * cos x / x ^ 3 := by
  subst evS eFS
  field_simp
  ring

/-- The relative change of width of the symmetric Σ level minus its far-zone term −3 cos x/x² is exactly 3 sin x/x³. -/
theorem sigma_width_change_sub_far_zone_term (x wS : ℝ) (hx : 0 < x) (ewS : wS = 3 * (sin x - x * cos x) / x ^ 3) :
    wS + 3 * cos x / x ^ 2 = 3 * sin x / x ^ 3 := by
  subst ewS
  field_simp
  ring

/-- In units of ħΓ, the shift of the symmetric Π level minus its far-zone term −(3/4) cos x/x is exactly (3/4)(cos x + x sin x)/x³. -/
theorem pi_shift_sub_far_zone_term (x FP vP : ℝ) (hx : 0 < x) (eFP : FP = cos x + x * sin x - x ^ 2 * cos x)
    (evP : vP = FP * 3 / (4 * x ^ 3)) :
    vP + 3 / 4 * cos x / x = 3 / 4 * (cos x + x * sin x) / x ^ 3 := by
  subst evP eFP
  field_simp
  ring

/-- The relative change of width of the symmetric Π level minus its far-zone term (3/2) sin x/x is exactly (3/2)(x cos x − sin x)/x³. -/
theorem pi_width_change_sub_far_zone_term (x wP : ℝ) (hx : 0 < x) (ewP : wP = 3 / 2 * (sin x / x + cos x / x ^ 2 - sin x / x ^ 3)) :
    wP - 3 / 2 * sin x / x = 3 / 2 * (x * cos x - sin x) / x ^ 3 := by
  subst ewP
  field_simp
  ring

end RetardedResonanceInteractionAndCooperativeLinewidths
